import Mathlib

/-!
# Smearing error of the free energy of a metal

Independent electrons of fixed number Z have their occupations smeared over a width sg by an even, normalised kernel d(x), where x = (ε − μ)/sg, ε is the energy and μ the chemical potential. A state has entropy s(x) = ∫ₓ^∞ t d(t) dt. The kernel's second and fourth moments are ka and kb. The density of states is smooth near the zero-width Fermi energy E_F; ga, gb and gc are its value and its first and second energy derivatives there. Write dl = μ − E_F.

The free energy F is the stationary value in μ of Ω + μZ, with Ω the smeared grand potential and E₀ the zero-width energy. For dl of order sg², the expansion of Ω + μZ − E₀ through sg⁴ is taken as given:

−ga·dl²/2 − ka·sg²·(ga + gb·dl)/2 − kb·gc·sg⁴/24.

The theorems assume sg, ga, gb, gc, ka, kb positive.
-/

open Real

namespace SmearingErrorOfTheFreeEnergy

/-- The derivative of the truncated expansion of Ω + μZ − E₀ with respect to the chemical potential shift dl vanishes at dl = −ka·sg²·gb/(2·ga). -/
theorem expansion_stationary_at_chemical_potential_shift (sg ga gb gc ka kb : ℝ) (hsg : 0 < sg) (hga : 0 < ga) (hgb : 0 < gb) (hgc : 0 < gc)
    (hka : 0 < ka) (hkb : 0 < kb) :
    deriv (fun dl ↦ (-ga) * dl ^ 2 / 2 - ka * sg ^ 2 * (ga + gb * dl) / 2 - kb * gc * sg ^ 4 / 24) ((-ka) * sg ^ 2 * gb / (2 * ga)) = 0 := by
  have hder : HasDerivAt (fun dl ↦ (-ga) * dl ^ 2 / 2 - ka * sg ^ 2 * (ga + gb * dl) / 2 - kb * gc * sg ^ 4 / 24) _ ((-ka) * sg ^ 2 * gb / (2 * ga)) :=
    (((((hasDerivAt_id' _).fun_pow 2).const_mul (-ga)).div_const 2).fun_sub (((((hasDerivAt_id' _).const_mul gb).const_add ga).const_mul (ka * sg ^ 2)).div_const 2)).sub_const (kb * gc * sg ^ 4 / 24)
  rw [hder.deriv]
  grind

/-- At dl = −ka·sg²·gb/(2·ga), the truncated expansion of Ω + μZ − E₀ equals −ka·ga·sg²/2 + (ka²·gb²/(8·ga) − kb·gc/24)·sg⁴, the smearing error F − E₀ through fourth order in the width. -/
theorem smearing_error_at_stationary_shift (sg ga gb gc ka kb : ℝ) (hsg : 0 < sg) (hga : 0 < ga) (hgb : 0 < gb) (hgc : 0 < gc)
    (hka : 0 < ka) (hkb : 0 < kb) :
    (-ga) * ((-ka) * sg ^ 2 * gb / (2 * ga)) ^ 2 / 2 - ka * sg ^ 2 * (ga + gb * ((-ka) * sg ^ 2 * gb / (2 * ga))) / 2 - kb * gc * sg ^ 4 / 24 = (-ka) * ga * sg ^ 2 / 2 + (ka ^ 2 * gb ^ 2 / (8 * ga) - kb * gc / 24) * sg ^ 4 := by
  field_simp
  ring

/-- The entropy of a state under Gaussian smearing, s(x) = exp(−x²)/(2√π), has derivative −x·d(x) with respect to x, where d(x) = exp(−x²)/√π is the Gaussian kernel. -/
theorem gaussian_entropy_derivative (x : ℝ) :
    deriv (fun x ↦ exp (-x ^ 2) / (2 * √π)) x = (-x) * exp (-x ^ 2) / √π := by
  have hder : HasDerivAt (fun x ↦ exp (-x ^ 2) / (2 * √π)) _ x :=
    ((hasDerivAt_id' _).fun_pow 2).fun_neg.exp.div_const (2 * √π)
  rw [hder.deriv]
  ring

end SmearingErrorOfTheFreeEnergy
